import Mathlib

/-!
# The electron cusp in the high partial waves of a hydrogenic ns² pair

Two nonrelativistic electrons form a hydrogenic ns² singlet (principal quantum number n) around a point charge z, perturbed by 1/r₁₂, in atomic units. For partial wave l ≥ n, lam = l+½; r is one electron's radius, x = ln(r₁/r₂), and t = lam·x. The cusp factor r₁₂/2 has l-th Legendre coefficient √(r₁r₂)·G(x), and Gp denotes dG/dx. Taking r₁₂/2 times the unperturbed state as trial first-order function gives the partial-wave Hylleraas energy (1/lam)∫₀^∞ M(x)w(x)dx, where M contains the orbital and, with Y = cosh(x) + lam·sinh(x),

e^(2t)·w = cosh(x)sinh²(x)/4 + lam²Y²cosh(x)/(4(lam²−1)²) + Y·sinh²(x)/(4(lam²−1)) − Y/(lam²−1).

At fixed t, w0 and w1 are the coefficients of lam⁻² and lam⁻⁴ in this sum; col2 is the lam⁻⁴ coefficient of its second term. The four terms' expansions are taken as given.
-/

open Real

namespace TheElectronCuspInTheHigh

/-- For x > 0 and positive lam with lam² ≠ 1, the profile G(x) = −e^(−lam·x)(cosh x + lam·sinh x)/(2(lam²−1)) of the cusp's partial wave has derivative dG/dx = ½·e^(−lam·x)·sinh x. -/
theorem cusp_partial_wave_profile_derivative (x lam Gp : ℝ) (hx : 0 < x) (hlam : 0 < lam) (hne : 2 * (lam ^ 2 - 1) ≠ 0)
    (eGp : Gp = exp ((-lam) * x) * sinh x / 2) :
    deriv (fun x ↦ (-exp ((-lam) * x)) * (cosh x + lam * sinh x) / (2 * (lam ^ 2 - 1))) x = Gp := by
  subst eGp
  have hder : HasDerivAt (fun x ↦ (-exp ((-lam) * x)) * (cosh x + lam * sinh x) / (2 * (lam ^ 2 - 1))) _ x :=
    (((hasDerivAt_id' _).const_mul (-lam)).exp.fun_neg.fun_mul ((hasDerivAt_id' _).cosh.fun_add ((hasDerivAt_id' _).sinh.const_mul lam))).div_const (2 * (lam ^ 2 - 1))
  rw [hder.deriv]
  grind

/-- The effective radial potential lam²/(2r²) − z/r, minus the orbital energy −z²/(2n²), equals (lam² − n²)/(2r²) plus the square term ½(n/r − z/n)². -/
theorem effective_potential_minus_orbital_energy_completed_square (r z n lam : ℝ) (hr : 0 < r) (hz : 0 < z) (hn : 0 < n) (hlam : 0 < lam) :
    lam ^ 2 / (2 * r ^ 2) - z / r + z ^ 2 / (2 * n ^ 2) = (lam ^ 2 - n ^ 2) / (2 * r ^ 2) + (n / r - z / n) ^ 2 / 2 := by
  field_simp
  ring

/-- The lam⁻² coefficients t²/4, (1+t)²/4 and −(1+t) of the first, second and fourth terms of e^(2t)·w add up to w0 = t²/2 − t/2 − 3/4. -/
theorem cusp_weight_leading_coefficients_sum (t w0 : ℝ) (ht : 0 < t) (ew0 : w0 = t ^ 2 / 2 - t / 2 - 3 / 4) :
    t ^ 2 / 4 + (1 + t) ^ 2 / 4 - (1 + t) = w0 := by
  subst ew0
  ring

/-- The lam⁻⁴ coefficients 5t⁴/24, col2, (t²+t³)/4 and −(1 + t + t²/2 + t³/6) of the four terms of e^(2t)·w add up to w1 = 5t⁴/12 + 2t³/3 + 5t²/8 − 1/2. -/
theorem cusp_weight_next_order_coefficients_sum (t col2 w1 : ℝ) (ht : 0 < t)
    (ecol2 : col2 = 1 / 2 + t + 7 * t ^ 2 / 8 + 7 * t ^ 3 / 12 + 5 * t ^ 4 / 24)
    (ew1 : w1 = 5 * t ^ 4 / 12 + 2 * t ^ 3 / 3 + 5 * t ^ 2 / 8 - 1 / 2) :
    5 * t ^ 4 / 24 + col2 + (t ^ 2 + t ^ 3) / 4 - (1 + t + t ^ 2 / 2 + t ^ 3 / 6) = w1 := by
  subst ew1 ecol2
  ring

end TheElectronCuspInTheHigh
